import Mathlib

/-!
# Generator-free chains in a resist with the most probable length distribution

A resist consists of polymer chains following the most probable length distribution with number-average length n; a chain continues past a unit with probability p = 1−1/n. Each unit independently carries a photoacid generator with probability x, the loading. Chains without generators are free, the others loaded. With D = 1+(n−1)x, free chains make up the fraction q = (1−x)/D of chains and w = (1−x)/D² of units (the weight fraction for equal unit masses).

The ratio r is a generator-bearing unit's mass divided by a plain unit's. The variable z belongs to the generating function G(z) = ΣQₖzᵏ, where Qₖ is the fraction of chains with k generators. The symbol lam is λ = nx, the mean generator count per chain. The theorems verify algebra and calculus steps, taking the model's formulas as given and denominators as nonzero.
-/

open Real

namespace GeneratorFreeChainsInAResist

/-- With p = 1 − 1/n, the number fraction of free chains, (1 − x)(1 − p)/[1 − p(1 − x)], equals (1 − x)/D. -/
theorem free_number_fraction_in_terms_of_mean_length (x n : ℝ) (hx : 0 < x) (hn : 0 < n) (hne : 1 - (1 - 1 / n) * (1 - x) ≠ 0)
    (hne1 : 1 + (n - 1) * x ≠ 0) :
    (1 - x) * (1 - (1 - 1 / n)) / (1 - (1 - 1 / n) * (1 - x)) = (1 - x) / (1 + (n - 1) * x) := by
  field_simp
  ring

/-- The number fraction of loaded chains, 1 − q, equals nx/D. -/
theorem loaded_number_fraction (x n : ℝ) (hx : 0 < x) (hn : 0 < n) (hne : 1 + (n - 1) * x ≠ 0) :
    1 - (1 - x) / (1 + (n - 1) * x) = n * x / (1 + (n - 1) * x) := by
  grind

/-- At fixed mean length n, the derivative of the free number fraction q with respect to the loading x is −n/D². -/
theorem free_number_fraction_deriv_loading (x n : ℝ) (hx : 0 < x) (hn : 0 < n) (hne : 1 + (n - 1) * x ≠ 0)
    (hne1 : (1 + (n - 1) * x) ^ 2 ≠ 0) :
    deriv (fun x ↦ (1 - x) / (1 + (n - 1) * x)) x = (-n) / (1 + (n - 1) * x) ^ 2 := by
  have hder : HasDerivAt (fun x ↦ (1 - x) / (1 + (n - 1) * x)) _ x :=
    ((hasDerivAt_id' _).const_sub 1).fun_div (((hasDerivAt_id' _).const_mul (n - 1)).const_add 1) hne
  rw [hder.deriv]
  ring

/-- At fixed loading x, the derivative of the free number fraction q with respect to the mean length n is −x(1 − x)/D². -/
theorem free_number_fraction_deriv_mean_length (x n : ℝ) (hx : 0 < x) (hn : 0 < n) (hne : 1 + (n - 1) * x ≠ 0)
    (hne1 : (1 + (n - 1) * x) ^ 2 ≠ 0) :
    deriv (fun n ↦ (1 - x) / (1 + (n - 1) * x)) n = (-x) * (1 - x) / (1 + (n - 1) * x) ^ 2 := by
  have hder : HasDerivAt (fun n ↦ (1 - x) / (1 + (n - 1) * x)) _ n :=
    (hasDerivAt_const _ (1 - x)).fun_div ((((hasDerivAt_id' _).sub_const 1).mul_const x).const_add 1) hne
  rw [hder.deriv]
  ring

/-- The fraction of units that lie in loaded chains, 1 − w, equals x[(n − 1)D + n]/D². -/
theorem fraction_of_units_in_loaded_chains (x n : ℝ) (hx : 0 < x) (hn : 0 < n) (hne : (1 + (n - 1) * x) ^ 2 ≠ 0) :
    1 - (1 - x) / (1 + (n - 1) * x) ^ 2 = x * ((n - 1) * (1 + (n - 1) * x) + n) / (1 + (n - 1) * x) ^ 2 := by
  grind

/-- The mean length of the loaded chains, given by n(1 − w)/(1 − q), equals n − 1 + n/D. -/
theorem mean_length_of_loaded_chains (x n : ℝ) (hx : 0 < x) (hn : 0 < n) (hne : 1 - (1 - x) / (1 + (n - 1) * x) ≠ 0)
    (hne1 : (1 + (n - 1) * x) ^ 2 ≠ 0) (hne2 : 1 + (n - 1) * x ≠ 0) :
    n * (1 - (1 - x) / (1 + (n - 1) * x) ^ 2) / (1 - (1 - x) / (1 + (n - 1) * x)) = n - 1 + n / (1 + (n - 1) * x) := by
  grind

/-- Inserting the mass fraction of generator-bearing units, y = rx/[1 + (r − 1)x], into y/[r − (r − 1)y] returns their mole fraction x. -/
theorem mole_fraction_recovered_from_mass_fraction (x r : ℝ) (hx : 0 < x) (hr : 0 < r) (hne : r - (r - 1) * r * x / (1 + (r - 1) * x) ≠ 0)
    (hne1 : 1 + (r - 1) * x ≠ 0) :
    r * x / (1 + (r - 1) * x) / (r - (r - 1) * r * x / (1 + (r - 1) * x)) = x := by
  grind

/-- For z > 0 and p = 1 − 1/n, the closed form of the generating function G(z), (1 − p)(1 − x + xz)/[1 − p(1 − x + xz)], equals (1 − x + xz)/[D − (D − 1)z]. -/
theorem generating_function_in_terms_of_mean_length (x z n : ℝ) (hx : 0 < x) (hz : 0 < z) (hn : 0 < n)
    (hne : 1 - (1 - 1 / n) * (1 - x + x * z) ≠ 0)
    (hne1 : 1 + (n - 1) * x - (n - 1) * x * z ≠ 0) :
    (1 - (1 - 1 / n)) * (1 - x + x * z) / (1 - (1 - 1 / n) * (1 - x + x * z)) = (1 - x + x * z) / (1 + (n - 1) * x - (n - 1) * x * z) := by
  grind

/-- The derivative of G(z) = (1 − x + xz)/[D − (D − 1)z] at z = 0, which represents the fraction of chains with exactly one generator, equals nx/D². -/
theorem generating_function_deriv_at_zero (x n : ℝ) (hx : 0 < x) (hn : 0 < n) (hne : 1 + (n - 1) * x - (n - 1) * x * 0 ≠ 0)
    (hne1 : (1 + (n - 1) * x) ^ 2 ≠ 0) :
    deriv (fun z ↦ (1 - x + x * z) / (1 + (n - 1) * x - (n - 1) * x * z)) 0 = n * x / (1 + (n - 1) * x) ^ 2 := by
  have hder : HasDerivAt (fun z ↦ (1 - x + x * z) / (1 + (n - 1) * x - (n - 1) * x * z)) _ 0 :=
    (((hasDerivAt_id' _).const_mul x).const_add (1 - x)).fun_div (((hasDerivAt_id' _).const_mul ((n - 1) * x)).const_sub (1 + (n - 1) * x)) (by positivity)
  rw [hder.deriv]
  ring

/-- The derivative of G(z) = (1 − x + xz)/[D − (D − 1)z] at z = 1, which represents the mean number of generators per chain, equals nx. -/
theorem generating_function_deriv_at_one (x n : ℝ) (hx : 0 < x) (hn : 0 < n) (hne : 1 + (n - 1) * x - (n - 1) * x * 1 ≠ 0) :
    deriv (fun z ↦ (1 - x + x * z) / (1 + (n - 1) * x - (n - 1) * x * z)) 1 = n * x := by
  have hder : HasDerivAt (fun z ↦ (1 - x + x * z) / (1 + (n - 1) * x - (n - 1) * x * z)) _ 1 :=
    (((hasDerivAt_id' _).const_mul x).const_add (1 - x)).fun_div (((hasDerivAt_id' _).const_mul ((n - 1) * x)).const_sub (1 + (n - 1) * x)) (by positivity)
  rw [hder.deriv]
  ring

/-- For λ > 0, the function λ − 2 ln(1 + λ) has the derivative (λ − 1)/(λ + 1). This function is the logarithm of the ratio of the long-chain free weight fractions, 1/(1 + λ)² for the most probable distribution to exp(−λ) for chains of uniform length. -/
theorem long_chain_log_weight_ratio_deriv (lam : ℝ) (hlam : 0 < lam) :
    deriv (fun lam ↦ lam - 2 * log (1 + lam)) lam = (lam - 1) / (lam + 1) := by
  have hder : HasDerivAt (fun lam ↦ lam - 2 * log (1 + lam)) _ lam :=
    (hasDerivAt_id' _).fun_sub ((((hasDerivAt_id' _).const_add 1).log (by positivity)).const_mul 2)
  rw [hder.deriv]
  field_simp
  ring

end GeneratorFreeChainsInAResist
